import Mathlib

/-!
# The Paschen curve: derivatives of the breakdown voltage and of the ionisations per volt

Gas at pressure p and fixed temperature fills a gap d between two flat electrodes, with a uniform field E = V/d at voltage V. An electron makes α ionisations per unit path length towards the anode, where α/p = a·exp(−b·p/E) with positive gas constants a and b. Each ion that reaches the cathode releases γ > 0 electrons on average, and γ is constant. Breakdown is the threshold at which each electron leaving the cathode has one successor on average, so that αd = L with L = ln(1 + 1/γ). The breakdown voltage is then V = (b·L/a)·u/ln u, where u = a·p·d/L is the scaled product of pressure and gap, with u > 1. The variable s = E/p is the reduced field, and α/E = a·exp(−b/s)/s is the number of ionisations per volt that an electron crosses.
-/

open Real

namespace ThePaschenCurveDerivativesOfThe

/-- The breakdown voltage in units of b·L/a, u/ln u, has the derivative (ln u − 1)/(ln u)² with respect to the scaled product u of pressure and gap. -/
theorem deriv_scaled_breakdown_voltage (u : ℝ) (hu : 0 < u) (hne : log u ≠ 0) (hne1 : (log u) ^ 2 ≠ 0) :
    deriv (fun u ↦ u / log u) u = (log u - 1) / (log u) ^ 2 := by
  have hder : HasDerivAt (fun u ↦ u / log u) _ u :=
    (hasDerivAt_id' _).fun_div ((hasDerivAt_id' _).log (by positivity)) hne
  rw [hder.deriv]
  field_simp

/-- The number of ionisations per volt, a·exp(−b/s)/s, has the derivative a·(b − s)·exp(−b/s)/s³ with respect to the reduced field s. -/
theorem deriv_ionisations_per_volt (a b s : ℝ) (ha : 0 < a) (hb : 0 < b) (hs : 0 < s) :
    deriv (fun s ↦ a * exp ((-b) / s) / s) s = a * (b - s) * exp ((-b) / s) / s ^ 3 := by
  have hder : HasDerivAt (fun s ↦ a * exp ((-b) / s) / s) _ s :=
    (((hasDerivAt_const _ (-b)).fun_div (hasDerivAt_id' _) (by positivity)).exp.const_mul a).fun_div (hasDerivAt_id' _) (by positivity)
  rw [hder.deriv]
  field_simp
  ring

end ThePaschenCurveDerivativesOfThe
